import Mathlib

/-!
# Force per unit length of the gap-closing array of an inchworm motor

Rigid conducting fingers of width w stand in vacuum (permittivity es), alternately fixed and moving, with voltage Vs between the two sets. Each moving finger initially faces a front gap gs and a back gap r·gs; x is its displacement toward the front. Each gap is a parallel-plate capacitor of area As; fringing fields and the array's ends are omitted. The initial net force per moving finger is Fs = es·As·Vs²(1 − 1/r²)/(2gs²), and the pitch is gs(1 + r) + 2w. The force per unit array length, force divided by pitch, is stationary in r when r³ − 3r = 2 + 4w/gs. This cubic is taken as a premise: wopt = gs(r³ − 3r − 2)/4 is the finger width for which a given gap ratio r satisfies it.
-/

open Real

namespace ForcePerUnitLengthOfThe

/-- Vs²/2 times the derivative with respect to x, at x = 0, of the summed capacitance of the front and back gaps equals the net force Fs = es·As·Vs²(1 − 1/r²)/(2gs²). -/
theorem net_force_from_capacitance_derivative (r gs As Vs es Fs : ℝ) (hr : 0 < r) (hgs : 0 < gs) (hAs : 0 < As) (hVs : 0 < Vs)
    (hes : 0 < es) (hne : gs - 0 ≠ 0) (hne1 : r * gs + 0 ≠ 0)
    (eFs : Fs = es * As * Vs ^ 2 * (1 - 1 / r ^ 2) / (2 * gs ^ 2)) :
    Vs ^ 2 * deriv (fun x ↦ es * As * (1 / (gs - x) + 1 / (r * gs + x))) 0 / 2 = Fs := by
  subst eFs
  have hder : HasDerivAt (fun x ↦ es * As * (1 / (gs - x) + 1 / (r * gs + x))) _ 0 :=
    (((hasDerivAt_const _ 1).fun_div ((hasDerivAt_id' _).const_sub gs) (by positivity)).fun_add ((hasDerivAt_const _ 1).fun_div ((hasDerivAt_id' _).const_add (r * gs)) (by positivity))).const_mul (es * As)
  rw [hder.deriv]
  ring

/-- When the finger width and the gap ratio r satisfy the stationarity cubic, the pitch equals gs(r³ − r)/2. -/
theorem pitch_at_stationary_gap_ratio (r gs wopt : ℝ) (hr : 0 < r) (hgs : 0 < gs) (ewopt : wopt = gs * (r ^ 3 - 3 * r - 2) / 4) :
    gs * (1 + r) + 2 * wopt = gs * (r ^ 3 - r) / 2 := by
  subst ewopt
  ring

/-- When the finger width and the gap ratio r satisfy the stationarity cubic, the net force divided by the pitch equals es·As·Vs² divided by the cube of the back gap r·gs. -/
theorem force_per_length_at_stationary_gap_ratio (r gs As Vs es wopt : ℝ) (hr : 0 < r) (hgs : 0 < gs) (hAs : 0 < As) (hVs : 0 < Vs)
    (hes : 0 < es) (hne : gs * (1 + r) + 2 * wopt ≠ 0)
    (ewopt : wopt = gs * (r ^ 3 - 3 * r - 2) / 4) :
    es * As * Vs ^ 2 * (1 - 1 / r ^ 2) / (2 * gs ^ 2) / (gs * (1 + r) + 2 * wopt) = es * As * Vs ^ 2 / (r * gs) ^ 3 := by
  subst ewopt
  grind

/-- The polynomial r³ − 3r − 2 of the stationarity condition at zero finger width factors as (r − 2)(r + 1)². -/
theorem stationarity_cubic_factors_at_zero_width (r : ℝ) (hr : 0 < r) :
    r ^ 3 - 3 * r - 2 = (r - 2) * (r + 1) ^ 2 := by
  ring

end ForcePerUnitLengthOfThe
